import Mathlib

/-!
# Electron number and screening constant from the q = 0 energies of jellium

In jellium, Ne electrons and a uniform background of Nb positive elementary charges fill a periodic cube of volume Vs. Charges interact through a Coulomb potential screened by exp(−k·r), with screening constant k; es is the squared elementary charge divided by 4πε₀. With us = 2π·es/(k²·Vs), the energies at wave vector q = 0 are taken as given: the background self-energy As = us·Nb², the electron–background energy −Bs with Bs = 2·us·Ne·Nb, and the electron–electron energy Cs = us·Ne·(Ne − 1). Their sum is E₀ = us·((Nb − Ne)² − Ne), and Ds = −E₀, which equals us·Ne in a neutral cube (Nb = Ne). These energies serve as data from which Ne, Nb and k are inferred; ws is the common absolute error bound of As, Bs and Cs.
-/

open Real

namespace ElectronNumberAndScreeningConstantFrom

/-- The q = 0 energy per electron is E₀/Ne = (2π·es·n/k²)·(Q/Ne)² − us, where n = Ne/Vs is the electron density and Q = Nb − Ne is the net charge number. -/
theorem zero_mode_energy_per_electron_of_charged_cube (k Vs es Ne Nb : ℝ) (hk : 0 < k) (hVs : 0 < Vs) (hes : 0 < es) (hNe : 0 < Ne)
    (hNb : 0 < Nb) :
    2 * π * es / (k ^ 2 * Vs) * ((Nb - Ne) ^ 2 - Ne) / Ne = 2 * π * es * (Ne / Vs) / k ^ 2 * ((Nb - Ne) / Ne) ^ 2 - 2 * π * es / (k ^ 2 * Vs) := by
  field_simp

/-- The ratio 4·As·Cs/Bs² of the three q = 0 energies equals 1 − 1/Ne, independently of us and Nb. -/
theorem energy_ratio_eq_one_sub_inverse_electron_number (Ne Nb us : ℝ) (hNe : 0 < Ne) (hNb : 0 < Nb) (hus : 0 < us) :
    4 * (us * Nb ^ 2) * (us * Ne * (Ne - 1)) / (2 * us * Ne * Nb) ^ 2 = 1 - 1 / Ne := by
  field_simp
  ring

/-- The ratio 2·As/Bs multiplied by the electron number Ne gives the number Nb of background charges. -/
theorem background_charge_number_from_energy_ratio (Ne Nb us : ℝ) (hNe : 0 < Ne) (hNb : 0 < Nb) (hus : 0 < us) :
    2 * (us * Nb ^ 2) / (2 * us * Ne * Nb) * Ne = Nb := by
  field_simp

/-- For the inferred electron number N = 1/(1 − 4·As·Cs/Bs²), the logarithmic derivative with respect to the electron–electron energy, at fixed As and Bs, is Cs·∂(ln N)/∂Cs = N − 1. -/
theorem sensitivity_of_electron_number_to_electron_electron_energy (As Cs Bs : ℝ) (hAs : 0 < As) (hCs : 0 < Cs) (hBs : 0 < Bs)
    (hne : 1 - 4 * As * Cs / Bs ^ 2 ≠ 0) :
    Cs * deriv (fun Cs ↦ log (1 / (1 - 4 * As * Cs / Bs ^ 2))) Cs = 1 / (1 - 4 * As * Cs / Bs ^ 2) - 1 := by
  have hder : HasDerivAt (fun Cs ↦ log (1 / (1 - 4 * As * Cs / Bs ^ 2))) _ Cs :=
    ((hasDerivAt_const _ 1).fun_div ((((hasDerivAt_id' _).const_mul (4 * As)).div_const (Bs ^ 2)).const_sub 1) hne).log (by positivity)
  rw [hder.deriv]
  grind

/-- With the energies of a neutral cube inserted, the expression Ne·(Ne − 1)·(ws/As + 2·ws/Bs + ws/Cs) for the first-order error bound on the electron number equals (ws/us)·(3 − 2/Ne). -/
theorem first_order_electron_number_bound_in_neutral_cube (Ne us ws : ℝ) (hNe : 0 < Ne) (hus : 0 < us) (hws : 0 < ws)
    (hne : us * Ne * (Ne - 1) ≠ 0) :
    Ne * (Ne - 1) * (ws / (us * Ne ^ 2) + 2 * ws / (2 * us * Ne ^ 2) + ws / (us * Ne * (Ne - 1))) = ws / us * (3 - 2 / Ne) := by
  grind

/-- For the screening constant k = √(2π·es·As/Vs)/Ds inferred for a neutral cube, the logarithmic derivative with respect to Ds, at fixed As, Vs and es, is Ds·∂(ln k)/∂Ds = −1. -/
theorem sensitivity_of_screening_constant_to_residual_energy (Vs es As Ds : ℝ) (hVs : 0 < Vs) (hes : 0 < es) (hAs : 0 < As) (hDs : 0 < Ds) :
    Ds * deriv (fun Ds ↦ log (√(2 * π * es * As / Vs) / Ds)) Ds = -1 := by
  have hder : HasDerivAt (fun Ds ↦ log (√(2 * π * es * As / Vs) / Ds)) _ Ds :=
    ((hasDerivAt_const _ (√(2 * π * es * As / Vs))).fun_div (hasDerivAt_id' _) (by positivity)).log (by positivity)
  rw [hder.deriv]
  field_simp
  ring

end ElectronNumberAndScreeningConstantFrom
